import Mathlib

/-!
# Counting irreducible k-points of cubic meshes with Burnside's lemma

The 48 operations of the cubic group O_h permute a q×q×q mesh of wave vectors, with q even. By Burnside's lemma, the number of irreducible points (orbits) is the sum over all operations of the number of fixed mesh points, divided by 48. The lemma and the fixed-point counts are premises; the theorems prove only the algebra, in real variables. Sums run over the classes in the order E, 3C₂, 6C₂′, 8C₃, 6C₄, I, 3σ_h, 6σ_d, 8S₆, 6S₄.

For the Γ-centred mesh of a face-centred cubic (fcc) lattice, g stands for gcd(4, q), the number of points fixed by an S₄ operation, and tot is the fixed-point total before division by 48. For a simple cubic lattice, scG is the number of irreducible points of the Γ-centred mesh, and n = q/2. The half-shifted mesh is displaced by half a step along each axis.
-/

open Real

namespace CountingIrreducibleKPointsOfCubic

/-- For the Γ-centred fcc mesh, the fixed-point counts of the ten classes, each multiplied by its class size, add up to tot = q³ + 9q² + 32q + 24 + 6g. -/
theorem fcc_fixed_point_total (q g tot : ℝ) (hq : 0 < q) (hg : 0 < g)
    (etot : tot = q ^ 3 + 9 * q ^ 2 + 32 * q + 24 + 6 * g) :
    q ^ 3 + 3 * 2 * q + 6 * 2 * q + 8 * q + 6 * q + 8 + 3 * q ^ 2 + 6 * q ^ 2 + 8 * 2 + 6 * g = tot := by
  subst etot
  ring

/-- For the Γ-centred simple cubic mesh, the fixed-point counts averaged over the 48 operations give scG = (q³ + 12q² + 44q + 48)/48. -/
theorem simple_cubic_centred_burnside_average (q scG : ℝ) (hq : 0 < q) (escG : scG = (q ^ 3 + 12 * q ^ 2 + 44 * q + 48) / 48) :
    (q ^ 3 + 3 * 4 * q + 6 * 2 * q + 8 * q + 6 * 2 * q + 8 + 3 * 2 * q ^ 2 + 6 * q ^ 2 + 8 * 2 + 6 * 4) / 48 = scG := by
  subst escG
  ring

/-- At q = 2n, the count (q³ + 12q² + 44q + 48)/48 of irreducible points of the Γ-centred simple cubic mesh equals (n + 1)(n + 2)(n + 3)/6. -/
theorem simple_cubic_centred_count_factorises (n : ℝ) (hn : 0 < n) :
    ((2 * n) ^ 3 + 12 * (2 * n) ^ 2 + 44 * (2 * n) + 48) / 48 = (n + 1) * (n + 2) * (n + 3) / 6 := by
  ring

/-- At q = 2n, the count (q³ + 6q² + 8q)/48 of irreducible points of the half-shifted simple cubic mesh equals n(n + 1)(n + 2)/6. -/
theorem simple_cubic_shifted_count_factorises (n : ℝ) (hn : 0 < n) :
    ((2 * n) ^ 3 + 6 * (2 * n) ^ 2 + 8 * (2 * n)) / 48 = n * (n + 1) * (n + 2) / 6 := by
  ring

end CountingIrreducibleKPointsOfCubic
